import Mathlib

/-!
# Diffusion into a steadily polished polymer: identities for the concentration profiles

A polymer surface is polished away at constant rate Rs. A species, held at concentration C0 at the surface, diffuses inward with constant diffusivity D. At time t, position x fixed in the polymer lies at depth z = x − Rs·t. The flux at fixed depth is −D·∂c/∂z − Rs·c, with c the concentration. cgen is the general steady profile, with integration constant A and flux j0. Vanishing at great depth requires j0 = 0, so A = C0, giving the concentration Clab at (x, t).

With scaled depth ze = z·Rs/D and scaled time ta = t·Rs²/D, an initially species-free polymer has c/C0 = ½[erfc(aa) + exp(−ze)·erfc(bb)], where aa, bb = (ze ± ta)/(2√ta). This profile's derivatives contain gg = exp(−aa²)/√(π·ta). Its relative shortfall from the steady profile is an integral over scaled time s1, from ta to infinity.
-/

open Real

namespace DiffusionIntoASteadilyPolishedPolymer

/-- For positive A and j0, the profile cgen = A·exp(−Rs·z/D) − j0/Rs carries the flux −D·d(cgen)/dz − Rs·cgen = j0 at every depth z > 0. -/
theorem general_steady_profile_has_constant_flux (z D Rs A j0 cgen : ℝ) (hz : 0 < z) (hD : 0 < D) (hRs : 0 < Rs) (hA : 0 < A)
    (hj0 : 0 < j0) (ecgen : cgen = A * exp ((-Rs) * z / D) - j0 / Rs) :
    (-D) * deriv (fun z ↦ A * exp ((-Rs) * z / D) - j0 / Rs) z - Rs * cgen = j0 := by
  subst ecgen
  have hder : HasDerivAt (fun z ↦ A * exp ((-Rs) * z / D) - j0 / Rs) _ z :=
    ((((hasDerivAt_id' _).const_mul (-Rs)).div_const D).exp.const_mul A).sub_const (j0 / Rs)
  rw [hder.deriv]
  field_simp
  ring

/-- At a position x fixed in the polymer, the concentration Clab = C0·exp(−Rs·(x − Rs·t)/D) given by the steady profile has the time derivative Clab·Rs²/D. -/
theorem steady_profile_growth_rate_at_fixed_polymer_position (x t D Rs C0 Clab : ℝ) (hx : 0 < x) (ht : 0 < t) (hD : 0 < D) (hRs : 0 < Rs)
    (hC0 : 0 < C0) (eClab : Clab = C0 * exp ((-Rs) * (x - Rs * t) / D)) :
    deriv (fun t ↦ C0 * exp ((-Rs) * (x - Rs * t) / D)) t = Clab * Rs ^ 2 / D := by
  subst eClab
  have hder : HasDerivAt (fun t ↦ C0 * exp ((-Rs) * (x - Rs * t) / D)) _ t :=
    (((((hasDerivAt_id' _).const_mul Rs).const_sub x).const_mul (-Rs)).div_const D).exp.const_mul C0
  rw [hder.deriv]
  ring

/-- The arguments aa and bb of the complementary error functions in the time-dependent profile satisfy aa² − bb² = ze, the scaled depth. -/
theorem erfc_arguments_difference_of_squares_eq_scaled_depth (ze ta aa bb : ℝ) (hze : 0 < ze) (hta : 0 < ta) (eaa : aa = (ze + ta) / (2 * √ta))
    (ebb : bb = (ze - ta) / (2 * √ta)) :
    aa ^ 2 - bb ^ 2 = ze := by
  subst ebb eaa
  field_simp
  rw [Real.sq_sqrt (by positivity)]
  ring

/-- At fixed scaled time ta, the derivative of the Gaussian factor gg = exp(−aa²)/√(π·ta) with respect to the scaled depth ze is −gg·(ze + ta)/(2·ta). -/
theorem gaussian_factor_derivative_in_scaled_depth (ze ta aa gg : ℝ) (hze : 0 < ze) (hta : 0 < ta) (eaa : aa = (ze + ta) / (2 * √ta))
    (egg : gg = exp (-aa ^ 2) / √(π * ta)) :
    deriv (fun ze ↦ exp (-((ze + ta) / (2 * √ta)) ^ 2) / √(π * ta)) ze = (-gg) * (ze + ta) / (2 * ta) := by
  subst egg eaa
  have hder : HasDerivAt (fun ze ↦ exp (-((ze + ta) / (2 * √ta)) ^ 2) / √(π * ta)) _ ze :=
    ((((hasDerivAt_id' _).add_const ta).div_const (2 * √ta)).fun_pow 2).fun_neg.exp.div_const (√(π * ta))
  rw [hder.deriv]
  grind

/-- For positive scaled depth ze and scaled time s1, the exponent −(ze − s1)²/(4·s1) in the shortfall integral equals ze/2 − s1/4 − ze²/(4·s1). -/
theorem shortfall_integrand_exponent_expansion (ze s1 : ℝ) (hze : 0 < ze) (hs1 : 0 < s1) :
    (-(ze - s1) ^ 2) / (4 * s1) = ze / 2 - s1 / 4 - ze ^ 2 / (4 * s1) := by
  field_simp
  ring

end DiffusionIntoASteadilyPolishedPolymer
